import Mathlib

/-!
# Diffusion-limited climb of a circular fault loop

A flat circular disc of extra atoms in an unbounded crystal is bounded by a dislocation line. It grows or shrinks only by exchanging self-interstitials at this edge, a tube of core radius a. The loop radius x is much larger than a. The disc holds nn atoms per unit area, so π x² nn in total.

Interstitials diffuse with the constant diffusivity dd in a steady field. Their concentration is cf on the tube, in equilibrium with the fault, and ca far away. To leading order in a/x, the loop emits 4π dd (π x / log(8x/a)) (cf − ca) interstitials per unit time; this rate is taken as given. Each emitted interstitial removes one atom from the disc. The climb rate is the rate of change of x with time, negative for shrinkage.
-/

open Real

namespace DiffusionLimitedClimbOfACircular

/-- Minus the emission rate, divided by the derivative of the number of atoms in the loop with respect to its radius, equals the climb rate 2π dd (ca − cf) / (nn log(8x/a)). -/
theorem climb_rate_from_emission_rate (x a dd nn ca cf : ℝ) (hx : 0 < x) (ha : 0 < a) (hdd : 0 < dd) (hnn : 0 < nn)
    (hca : 0 < ca) (hcf : 0 < cf) (hne : deriv (fun x ↦ π * x ^ 2 * nn) x ≠ 0)
    (hne1 : log (8 * x / a) ≠ 0) (hne2 : nn * log (8 * x / a) ≠ 0) :
    (-4) * π * dd * (π * x / log (8 * x / a)) * (cf - ca) / deriv (fun x ↦ π * x ^ 2 * nn) x = 2 * π * dd * (ca - cf) / (nn * log (8 * x / a)) := by
  have hder : HasDerivAt (fun x ↦ π * x ^ 2 * nn) _ x :=
    (((hasDerivAt_id' _).fun_pow 2).const_mul π).mul_const nn
  rw [hder.deriv]
  field_simp
  ring

/-- The derivative of x (log(8x/a) − 1) with respect to the loop radius x is log(8x/a), at fixed core radius a. -/
theorem deriv_radius_mul_log_sub_one (x a : ℝ) (hx : 0 < x) (ha : 0 < a) :
    deriv (fun x ↦ x * (log (8 * x / a) - 1)) x = log (8 * x / a) := by
  have hder : HasDerivAt (fun x ↦ x * (log (8 * x / a) - 1)) _ x :=
    (hasDerivAt_id' _).fun_mul (((((hasDerivAt_id' _).const_mul 8).div_const a).log (by positivity)).sub_const 1)
  rw [hder.deriv]
  field_simp
  ring

end DiffusionLimitedClimbOfACircular
